import Mathlib

/-!
# Fermi-level pinning by interface states at a gate–dielectric interface

Interface states lie in a sheet at distance δ from a planar gate, behind a charge-free layer of permittivity ε. They have constant density D per unit area and energy and share the gate's Fermi level. With zero displacement beyond the sheet, the effective work function follows the vacuum work function of the gate with slope S = 1/(1 + g), the pinning factor, where g = q²Dδ/ε and q is the elementary charge.

The last theorem concerns states that fill only a band of half-width W centred on the charge neutrality level, at temperature T. The band is neutral when half filled. Here w = W/(k_B T), and u is the Fermi energy measured from the neutrality level, divided by k_B T. The logarithm log(cosh((w + u)/2) / cosh((w − u)/2)) is the excess number of electrons per unit area, divided by D k_B T.
-/

open Real

namespace FermiLevelPinningByInterfaceStates

/-- The pinning factor 1/(1 + g) exceeds its two-term strong-pinning form 1/g − 1/g² by exactly 1/(g²(1 + g)). -/
theorem pinning_factor_sub_strong_pinning_form (g : ℝ) (hg : 0 < g) :
    1 / (1 + g) - 1 / g + 1 / g ^ 2 = 1 / (g ^ 2 * (1 + g)) := by
  field_simp
  ring

/-- The sensitivity of the pinning factor to ln g, written as g times its derivative with respect to g, is −g/(1 + g)². -/
theorem pinning_factor_logarithmic_sensitivity (g : ℝ) (hg : 0 < g) :
    g * deriv (fun g ↦ 1 / (1 + g)) g = (-g) / (1 + g) ^ 2 := by
  have hder : HasDerivAt (fun g ↦ 1 / (1 + g)) _ g :=
    (hasDerivAt_const _ 1).fun_div ((hasDerivAt_id' _).const_add 1) (by positivity)
  rw [hder.deriv]
  ring

/-- The derivative of the scaled excess electron number with respect to the scaled Fermi energy u, taken at the neutrality level, is tanh(w/2). -/
theorem deriv_excess_electrons_at_neutrality (w : ℝ) (hw : 0 < w) :
    deriv (fun u ↦ log (cosh ((w + u) / 2) / cosh ((w - u) / 2))) 0 = tanh (w / 2) := by
  have hder : HasDerivAt (fun u ↦ log (cosh ((w + u) / 2) / cosh ((w - u) / 2))) _ 0 :=
    ((((hasDerivAt_id' _).const_add w).div_const 2).cosh.fun_div (((hasDerivAt_id' _).const_sub w).div_const 2).cosh (by positivity)).log (by positivity)
  rw [hder.deriv]
  simp only [Real.sinh_eq, Real.cosh_eq, Real.tanh_eq_sinh_div_cosh]
  field_simp
  ring

end FermiLevelPinningByInterfaceStates
